import Mathlib

/-!
# Diffusion through pinholes in the seal of a porous film

A penetrant diffuses steadily through a homogeneous film of thickness Hs and constant diffusion coefficient Ds; z is depth. An impermeable seal at z = 0 has Ns circular pinholes per unit area, of radius rad, much smaller than their spacing and Hs. The concentration obeys Laplace's equation, equals c₀ under the holes and vanishes at z = Hs.

Near one hole, xi is the oblate spheroidal coordinate (z/rad on the axis), and (2/π)·arctan(1/xi) is the concentration excess over the background, normalised to 1 at the hole. To leading order, c₀ divided by the current per hole is the constriction resistance 1/(4·Ds·rad) plus the film resistance Ns·Hs/Ds. The leakage ratio T is the mean flux with the seal divided by that without it. For a periodic hole array, k is the wavenumber of a lateral Fourier mode.
-/

open Real

namespace DiffusionThroughPinholesInTheSeal

/-- For xi > 0, the derivative with respect to xi of the normalised concentration profile (2/π)·arctan(1/xi), multiplied by 1 + xi², equals the constant −2/π. -/
theorem spheroidal_profile_weighted_slope_constant (xi : ℝ) (hxi : 0 < xi) :
    (1 + xi ^ 2) * deriv (fun xi ↦ 2 / π * arctan (1 / xi)) xi = (-2) / π := by
  have hder : HasDerivAt (fun xi ↦ 2 / π * arctan (1 / xi)) _ xi :=
    ((hasDerivAt_const _ 1).fun_div (hasDerivAt_id' _) (by positivity)).arctan.const_mul (2 / π)
  rw [hder.deriv]
  field_simp
  ring

/-- The sum of the constriction resistance and the film resistance, divided by the film resistance, equals 1 + 1/(4·rad·Ns·Hs), the leading-order expression for 1/T. -/
theorem series_resistance_over_film_resistance (rad Ds Hs Ns : ℝ) (hrad : 0 < rad) (hDs : 0 < Ds) (hHs : 0 < Hs) (hNs : 0 < Ns) :
    (1 / (4 * Ds * rad) + Ns * Hs / Ds) * Ds / (Ns * Hs) = 1 + 1 / (4 * rad * Ns * Hs) := by
  field_simp
  ring

/-- The mode amplitude sinh(k·(Hs − z))/(Ds·k·cosh(k·Hs)), with k > 0, carries unit flux density at the sealed face: −Ds times its derivative with respect to z equals 1 at z = 0. -/
theorem fourier_mode_unit_flux_at_sealed_face (k Ds Hs : ℝ) (hk : 0 < k) (hDs : 0 < Ds) (hHs : 0 < Hs) :
    (-Ds) * deriv (fun z ↦ sinh (k * (Hs - z)) / (Ds * k * cosh (k * Hs))) 0 = 1 := by
  have hder : HasDerivAt (fun z ↦ sinh (k * (Hs - z)) / (Ds * k * cosh (k * Hs))) _ 0 :=
    (((hasDerivAt_id' _).const_sub Hs).const_mul k).sinh.div_const (Ds * k * cosh (k * Hs))
  rw [hder.deriv]
  field_simp
  ring

end DiffusionThroughPinholesInTheSeal
